import Mathlib

/-!
# Van der Waals adhesion of a sphere on a hemispherical asperity

A smooth spherical particle of radius R rests on top of a single hemispherical asperity of radius r, whose flat side lies on a plane wafer. All bodies are rigid, and the particle centre lies on the axis of the asperity. The attraction is unretarded van der Waals attraction, summed over pairs of volume elements, with Hamaker constant A. The gap between particle and asperity at closest approach is z, and s = z + r is the distance from the particle to the wafer plane. The lengths obey z ≪ r ≪ R. F denotes the magnitude of the total attractive force on the particle, the sum of an asperity term and a plane term. The plane term is AR/(6s²). The asperity term is either Ar/(6z²), from Derjaguin's approximation, or the sum over the volume of the hemisphere.
-/

open Real

namespace VanDerWaalsAdhesionOfA

/-- With the asperity term in Derjaguin's approximation, F = (A/6)[r/z² + R/(z + r)²]. Its derivative with respect to the asperity radius r, at fixed gap z and particle radius R, is (A/6)[1/z² − 2R/(z + r)³]. -/
theorem deriv_rumpf_force_wrt_asperity_radius (A R r z : ℝ) (hA : 0 < A) (hR : 0 < R) (hr : 0 < r) (hz : 0 < z) :
    deriv (fun r ↦ A / 6 * (r / z ^ 2 + R / (z + r) ^ 2)) r = A / 6 * (1 / z ^ 2 - 2 * R / (z + r) ^ 3) := by
  have hder : HasDerivAt (fun r ↦ A / 6 * (r / z ^ 2 + R / (z + r) ^ 2)) _ r :=
    (((hasDerivAt_id' _).div_const (z ^ 2)).fun_add ((hasDerivAt_const _ R).fun_div (((hasDerivAt_id' _).const_add z).fun_pow 2) (by positivity))).const_mul (A / 6)
  rw [hder.deriv]
  field_simp
  ring

/-- With the asperity term summed over the volume of the hemisphere, the derivative of 6F/A with respect to s, at fixed gap z and particle radius R, is s⁴ − (2Rz² + 4z³)s + 3z⁴ divided by z²s⁴. Since z is held fixed, s changes only through the asperity radius r. -/
theorem deriv_volume_summed_force_wrt_plane_distance_at_fixed_gap (R z s : ℝ) (hR : 0 < R) (hz : 0 < z) (hs : 0 < s) :
    deriv (fun s ↦ (s - z) / z ^ 2 - 1 / z + z * (2 * s - z) / s ^ 3 + R / s ^ 2) s = (s ^ 4 - (2 * R * z ^ 2 + 4 * z ^ 3) * s + 3 * z ^ 4) / (z ^ 2 * s ^ 4) := by
  have hder : HasDerivAt (fun s ↦ (s - z) / z ^ 2 - 1 / z + z * (2 * s - z) / s ^ 3 + R / s ^ 2) _ s :=
    (((((hasDerivAt_id' _).sub_const z).div_const (z ^ 2)).sub_const (1 / z)).fun_add (((((hasDerivAt_id' _).const_mul 2).sub_const z).const_mul z).fun_div ((hasDerivAt_id' _).fun_pow 3) (by positivity))).fun_add ((hasDerivAt_const _ R).fun_div ((hasDerivAt_id' _).fun_pow 2) (by positivity))
  rw [hder.deriv]
  field_simp
  ring

end VanDerWaalsAdhesionOfA
